import Mathlib

/-!
# Decay of a floating negative SRAM bitline through leakage

An SRAM bitline of constant capacitance sC is released at depth sU0 below ground and floats. Its depth u (potential −u) at time sT obeys sC·du/dsT = −J, where J is the subthreshold leakage of access transistors with grounded gates, fixed storage-node potentials Vᵢ and fixed thresholds, at constant temperature. The slope voltage is sP = nφₜ (slope factor n, thermal voltage φₜ), and sTau = sC·sP/I, with I the total saturated leakage at zero gate–source voltage.

For saturated transistors J = I·exp(u/sP), and u = −sP·ln(exp(−sU0/sP) + sT/sTau) until ground is reached; sTau·exp(−sU0/sP) is the memory time. Without saturation, x = exp(−u/sP) obeys dx/dsT = (1 − sF·xⁿ)/sTau, where sF is the leakage-weighted mean of exp(−Vᵢ/φₜ); sX is the initial x. sG is the conductance of an alternative, ohmic leak J = sG·u. All theorem variables are positive.
-/

open Real

namespace DecayOfAFloatingNegativeSram

/-- Along the saturated trajectory u = −sP·ln(exp(−sU0/sP) + sT/sTau), the current −sC·du/dsT equals sC·sP divided by the sum of the elapsed time sT and the memory time sTau·exp(−sU0/sP). -/
theorem saturated_leakage_current_vs_time (sP sT sC sTau sU0 : ℝ) (hsP : 0 < sP) (hsT : 0 < sT) (hsC : 0 < sC) (hsTau : 0 < sTau)
    (hsU0 : 0 < sU0) :
    (-sC) * deriv (fun sT ↦ (-sP) * log (exp ((-sU0) / sP) + sT / sTau)) sT = sC * sP / (sT + sTau * exp ((-sU0) / sP)) := by
  have hder : HasDerivAt (fun sT ↦ (-sP) * log (exp ((-sU0) / sP) + sT / sTau)) _ sT :=
    ((((hasDerivAt_id' _).div_const sTau).const_add (exp ((-sU0) / sP))).log (by positivity)).const_mul (-sP)
  rw [hder.deriv]
  field_simp
  ring

/-- At fixed time sT, the derivative of the saturated depth with respect to the initial depth sU0 is 1/(1 + sT/t_c), where t_c = sTau·exp(−sU0/sP) is the memory time. -/
theorem saturated_depth_sensitivity_to_initial_depth (sP sT sTau sU0 : ℝ) (hsP : 0 < sP) (hsT : 0 < sT) (hsTau : 0 < sTau) (hsU0 : 0 < sU0) :
    deriv (fun sU0 ↦ (-sP) * log (exp ((-sU0) / sP) + sT / sTau)) sU0 = 1 / (1 + sT / (sTau * exp ((-sU0) / sP))) := by
  have hder : HasDerivAt (fun sU0 ↦ (-sP) * log (exp ((-sU0) / sP) + sT / sTau)) _ sU0 :=
    ((((hasDerivAt_id' _).fun_neg.div_const sP).exp.add_const (sT / sTau)).log (by positivity)).const_mul (-sP)
  rw [hder.deriv]
  field_simp

/-- The function x = 1/sF − (1/sF − sX)·exp(−sF·sT/sTau) satisfies dx/dsT = (1 − sF·x)/sTau, the bitline equation without saturation for slope factor n = 1. -/
theorem exponential_relaxation_solves_unsaturated_equation_at_unit_slope_factor (sT sTau sF sX : ℝ) (hsT : 0 < sT) (hsTau : 0 < sTau) (hsF : 0 < sF) (hsX : 0 < sX) :
    deriv (fun sT ↦ 1 / sF - (1 / sF - sX) * exp ((-sF) * sT / sTau)) sT = (1 - sF * (1 / sF - (1 / sF - sX) * exp ((-sF) * sT / sTau))) / sTau := by
  have hder : HasDerivAt (fun sT ↦ 1 / sF - (1 / sF - sX) * exp ((-sF) * sT / sTau)) _ sT :=
    ((((hasDerivAt_id' _).const_mul (-sF)).div_const sTau).exp.const_mul (1 / sF - sX)).const_sub (1 / sF)
  rw [hder.deriv]
  field_simp
  ring

/-- The depth u = sU0·exp(−sG·sT/sC) satisfies sC·du/dsT = −sG·u, the bitline equation for an ohmic leak of conductance sG. -/
theorem exponential_decay_solves_ohmic_leak_equation (sT sC sU0 sG : ℝ) (hsT : 0 < sT) (hsC : 0 < sC) (hsU0 : 0 < sU0) (hsG : 0 < sG) :
    sC * deriv (fun sT ↦ sU0 * exp ((-sG) * sT / sC)) sT = (-sG) * sU0 * exp ((-sG) * sT / sC) := by
  have hder : HasDerivAt (fun sT ↦ sU0 * exp ((-sG) * sT / sC)) _ sT :=
    (((hasDerivAt_id' _).const_mul (-sG)).div_const sC).exp.const_mul sU0
  rw [hder.deriv]
  field_simp

end DecayOfAFloatingNegativeSram
